import Mathlib

/-!
# Effective Duffing coefficient of a shallow-arch microbeam

An undamped oscillator obeys ẍ + ω₀²x + α₂x² + α₃x³ = 0; w, g2 and g3 denote ω₀, α₂ and α₃, here all positive. At small amplitude a (half the peak-to-peak travel), ω² = ω₀² + σa² + …, with sig denoting σ. The perturbation result σ = 3α₃/4 − 5α₂²/(6ω₀²) is a premise.

A shallow rectangular beam with hinged, immovable ends has span L, thickness t (tt), stress-free rise h (hs), Young's modulus E and density ρ. Its stress-free shape is h sin(πz/L) and its displacement is x sin(πz/L); y is the midpoint height Y = h + x. With K = π⁴E/(ρL⁴), written vv, its coefficients are taken as ω₀² = K(t²/12 + h²/2), α₂ = 3Kh/4 and α₃ = K/4.
-/

open Real

namespace EffectiveDuffingCoefficientOfAShallow

/-- Given σ = 3α₃/4 − 5α₂²/(6ω₀²), the coefficient σ/(2ω₀) of a² in the frequency shift equals 3α_eff/(8ω₀), where α_eff = α₃ − 10α₂²/(9ω₀²). -/
theorem frequency_shift_coefficient_eq_effective_duffing_form (w g2 g3 sig : ℝ) (hw : 0 < w) (hg2 : 0 < g2) (hg3 : 0 < g3)
    (esig : sig = 3 * g3 / 4 - 5 * g2 ^ 2 / (6 * w ^ 2)) :
    sig / (2 * w) = 3 / (8 * w) * (g3 - 10 * g2 ^ 2 / (9 * w ^ 2)) := by
  subst esig
  ring

/-- For α₃ = 0 and α₂ > 0, the potential ω₀²x²/2 + α₂x³/3 has the same value at the barrier x = −ω₀²/α₂ as at the point x = ω₀²/(2α₂) on the other side of the well. -/
theorem potential_at_barrier_eq_potential_at_turning_point (w g2 : ℝ) (hw : 0 < w) (hg2 : 0 < g2) :
    w ^ 2 / 2 * (w ^ 2 / g2) ^ 2 - g2 / 3 * (w ^ 2 / g2) ^ 3 = w ^ 2 / 2 * (w ^ 2 / (2 * g2)) ^ 2 + g2 / 3 * (w ^ 2 / (2 * g2)) ^ 3 := by
  field_simp
  ring

/-- With the coefficients of the arch, α_eff = α₃ − 10α₂²/(9ω₀²) equals (K/4)(t² − 24h²)/(t² + 6h²). -/
theorem arch_effective_duffing_coefficient (hs vv tt : ℝ) (hhs : 0 < hs) (hvv : 0 < vv) (htt : 0 < tt) :
    vv / 4 - 10 * (3 * vv * hs / 4) ^ 2 / (9 * vv * (tt ^ 2 / 12 + hs ^ 2 / 2)) = vv / 4 * (tt ^ 2 - 24 * hs ^ 2) / (tt ^ 2 + 6 * hs ^ 2) := by
  field_simp
  ring

/-- At midpoint height Y > 0, the restoring term of the arch divided by K, the sum of the bending part t²(Y − h)/12 and the stretching part Y(Y² − h²)/4, factors as (Y − h)(Y² + hY + t²/3)/4. -/
theorem arch_restoring_term_factorization (hs tt y : ℝ) (hhs : 0 < hs) (htt : 0 < tt) (hy : 0 < y) :
    tt ^ 2 / 12 * (y - hs) + y * (y ^ 2 - hs ^ 2) / 4 = (y - hs) * (y ^ 2 + hs * y + tt ^ 2 / 3) / 4 := by
  ring

end EffectiveDuffingCoefficientOfAShallow
